import Mathlib

/-!
# Two-point law for the best-case die yield with a floor on the defect density

The number of killer defects on a die is Poisson with mean Λ (defect density times critical area), which varies over the dice. One killer fails a die, so the yield is E[exp(−Λ)]. Every die has Λ ≥ a, with floor a > 0. The mean of Λ is a + d, where d > 0 is the distance from floor to mean, and w > 0 is the variance of Λ (not of the defect count).

The best-case yield is derived from a two-point law with weight 1 − p at a and weight p = d²/(d² + w) at b = a + g, where g = (d² + w)/d is the spacing of the two values. The quadratic q(x) = exp(−b)[1 − (x − b)] + C(x − b)², with C = [exp(−a) − (1 + g)exp(−b)]/g², meets exp(−x) at a and is tangent to it at b.
-/

open Real

namespace TwoPointLawForTheBest

/-- The two-point law with weight 1 − p at the floor a and weight p at b has mean a + d. -/
theorem two_point_law_mean (a d w g b p : ℝ) (ha : 0 < a) (hd : 0 < d) (hw : 0 < w) (eg : g = (d ^ 2 + w) / d)
    (eb : b = a + g) (ep : p = d ^ 2 / (d ^ 2 + w)) :
    (1 - p) * a + p * b = a + d := by
  subst ep eb eg
  field_simp
  ring

/-- The second moment of the two-point law minus the square of its mean a + d equals the prescribed variance w. -/
theorem two_point_law_variance (a d w g b p : ℝ) (ha : 0 < a) (hd : 0 < d) (hw : 0 < w) (eg : g = (d ^ 2 + w) / d)
    (eb : b = a + g) (ep : p = d ^ 2 / (d ^ 2 + w)) :
    (1 - p) * a ^ 2 + p * b ^ 2 - (a + d) ^ 2 = w := by
  subst ep eb eg
  field_simp
  ring

/-- The average of the quadratic q, written in terms of the mean a + d and the variance w, equals the yield (1 − p) exp(−a) + p exp(−b) of the two-point law. -/
theorem quadratic_average_eq_two_point_yield (a d w g b C p : ℝ) (ha : 0 < a) (hd : 0 < d) (hw : 0 < w) (eg : g = (d ^ 2 + w) / d)
    (eb : b = a + g) (eC : C = (exp (-a) - exp (-b) * (1 + g)) / g ^ 2)
    (ep : p = d ^ 2 / (d ^ 2 + w)) :
    exp (-b) * (1 - (a + d - b)) + C * ((a + d - b) ^ 2 + w) = (1 - p) * exp (-a) + p * exp (-b) := by
  subst ep eC eb eg
  field_simp
  ring

end TwoPointLawForTheBest
